import Mathlib

/-!
# Leading and quadrupole terms of an image-correction scheme for a charged defect

A defect of charge q sits in each cubic cell of a periodic, homogeneous, isotropic, linear medium, with a uniform neutralising background. ell is the cell edge and ep the relative permittivity. The number a fixes the potential −q·a/(4π·ε₀·ep·ell) that the periodic images and the background produce at a point charge q.

One correction scheme adds two terms to the energy of the charged cell: a leading term q²·a/(8π·ε₀·ep·ell) and a quadrupole term −q²·(1 − 1/ep)/(24·ε₀·ep·ell). The quadrupole term rests on an assumption of the scheme: the second moment of the screening density, which spreads over the whole cell, is inserted into an expression for a localised density. The theorems omit the common factor q²/ε₀.
-/

open Real

namespace LeadingAndQuadrupoleTermsOfAn

/-- The quadrupole term of the scheme divided by its leading term equals −π/(3·a) · (1 − 1/ep). -/
theorem quadrupole_term_div_leading_term (a ell ep : ℝ) (ha : 0 < a) (hell : 0 < ell) (hep : 0 < ep) :
    (-(1 - 1 / ep)) / (24 * ep * ell) / (a / (8 * π * ep * ell)) = (-π) / (3 * a) * (1 - 1 / ep) := by
  field_simp
  ring

/-- The factor (ep − 1)/ep², which gives the permittivity dependence of the quadrupole term up to its sign, has the derivative (2 − ep)/ep³ with respect to ep. -/
theorem deriv_quadrupole_permittivity_factor (ep : ℝ) (hep : 0 < ep) :
    deriv (fun ep ↦ (ep - 1) / ep ^ 2) ep = (2 - ep) / ep ^ 3 := by
  have hder : HasDerivAt (fun ep ↦ (ep - 1) / ep ^ 2) _ ep :=
    ((hasDerivAt_id' _).sub_const 1).fun_div ((hasDerivAt_id' _).fun_pow 2) (by positivity)
  rw [hder.deriv]
  field_simp
  ring

end LeadingAndQuadrupoleTermsOfAn
